import Mathlib

/-!
# Algebraic steps for the gain of the Koolen–Moulton bound over McClelland's bound

In Hückel theory a carbon skeleton is a graph with n > 2 atoms and mean degree d ≥ 1 (twice the number of bonds divided by n). Its energy, the sum of the absolute adjacency eigenvalues, is at most Bᵣ = rd + √(d(n − r)(n − rd)). Here r counts the eigenvalues of largest modulus set aside before applying the Cauchy–Schwarz inequality: r = 0 gives McClelland's bound, r = 1 the Koolen–Moulton bound, and r = 2 its form for alternants.

With the abbreviations a = n − r(1 + d)/2 and b = r(d − 1)/2, the gain is B₀ − Bᵣ = (r/2)√d(√d − 1)² + √d·b²/(a + √(a² − b²)). Since n ≥ rd, the second term is at most √d·b. These facts are background; the theorems check algebraic steps, treating n, d and r as positive reals.
-/

open Real

namespace AlgebraicStepsForTheGainOf

/-- The product (n − r)(n − rd), which multiplies d under the square root in the bound Bᵣ, equals a² − b². -/
theorem radicand_factor_eq_difference_of_squares (n d r a b : ℝ) (hn : 0 < n) (hd : 0 < d) (hr : 0 < r) (ea : a = n - r * (1 + d) / 2)
    (eb : b = r * (d - 1) / 2) :
    (n - r) * (n - r * d) = a ^ 2 - b ^ 2 := by
  subst eb ea
  ring

/-- The difference a − b equals n − rd, the number of atoms minus r times the mean degree. -/
theorem a_sub_b_eq_atom_count_sub_r_mul_mean_degree (n d r a b : ℝ) (hn : 0 < n) (hd : 0 < d) (hr : 0 < r) (ea : a = n - r * (1 + d) / 2)
    (eb : b = r * (d - 1) / 2) :
    a - b = n - r * d := by
  subst eb ea
  ring

/-- The first term of the gain, (r/2)√d(√d − 1)², and the upper estimate √d·b of its second term add up to rd(√d − 1). -/
theorem gain_upper_estimate_closed_form (d r b : ℝ) (hd : 0 < d) (hr : 0 < r) (eb : b = r * (d - 1) / 2) :
    r / 2 * √d * (√d - 1) ^ 2 + √d * b = r * d * (√d - 1) := by
  subst eb
  grind

end AlgebraicStepsForTheGainOf
